import Mathlib

/-!
# Point defects in a biaxially stressed cubic film

A cubic (001) film with a free top is held at in-plane strain ep by its substrate; its normal strain is ez. Linear elasticity holds, with elastic constants c11 and c12. A defect's relaxation, equal along the three axes, is represented by a uniform stress-free strain lam along each axis, so the elastic strains are ep − lam and ez − lam. Ysym = c11 + c12 − 2·c12²/c11 is the biaxial modulus, and ezmin = lam − 2·c12·(ep − lam)/c11 is the normal strain at which the normal stress vanishes.

The last theorem concerns a defect whose axis lies along any of the three cube edges, with equal energies at zero stress. Its relaxation volume is a1 along its axis and b1 along each perpendicular direction. Here s is the biaxial in-plane stress, positive in tension, and kt is the Boltzmann constant times temperature.
-/

open Real

namespace PointDefectsInABiaxiallyStressed

/-- The derivative of the film's elastic energy density with respect to the normal strain ez is c11 times the normal elastic strain plus 2·c12 times the in-plane elastic strain. -/
theorem deriv_elastic_energy_density_wrt_normal_strain (c11 c12 ep ez lam : ℝ) (hc11 : 0 < c11) (hc12 : 0 < c12) (hep : 0 < ep) (hez : 0 < ez)
    (hlam : 0 < lam) :
    deriv (fun ez ↦ c11 * (2 * (ep - lam) ^ 2 + (ez - lam) ^ 2) / 2 + c12 * ((ep - lam) ^ 2 + 2 * (ep - lam) * (ez - lam))) ez = c11 * (ez - lam) + 2 * c12 * (ep - lam) := by
  have hder : HasDerivAt (fun ez ↦ c11 * (2 * (ep - lam) ^ 2 + (ez - lam) ^ 2) / 2 + c12 * ((ep - lam) ^ 2 + 2 * (ep - lam) * (ez - lam))) _ ez :=
    ((((((hasDerivAt_id' _).sub_const lam).fun_pow 2).const_add (2 * (ep - lam) ^ 2)).const_mul c11).div_const 2).fun_add (((((hasDerivAt_id' _).sub_const lam).const_mul (2 * (ep - lam))).const_add ((ep - lam) ^ 2)).const_mul c12)
  rw [hder.deriv]
  ring

/-- At the normal strain ezmin, the elastic energy density equals the biaxial modulus times the square of the in-plane elastic strain. -/
theorem elastic_energy_density_at_ezmin (c11 c12 ep lam Ysym ezmin : ℝ) (hc11 : 0 < c11) (hc12 : 0 < c12) (hep : 0 < ep)
    (hlam : 0 < lam) (eYsym : Ysym = c11 + c12 - 2 * c12 ^ 2 / c11)
    (eezmin : ezmin = lam - 2 * c12 * (ep - lam) / c11) :
    c11 * (2 * (ep - lam) ^ 2 + (ezmin - lam) ^ 2) / 2 + c12 * ((ep - lam) ^ 2 + 2 * (ep - lam) * (ezmin - lam)) = Ysym * (ep - lam) ^ 2 := by
  subst eezmin eYsym
  field_simp
  ring

/-- At zero stress, kt times the derivative, with respect to biaxial stress, of the logarithm of the Boltzmann factors summed over the three orientations is two thirds of the defect's total relaxation volume a1 + 2·b1. -/
theorem biaxial_stress_slope_of_log_orientation_sum (a1 b1 kt : ℝ) (hkt : 0 < kt) :
    kt * deriv (fun s ↦ log (2 * exp (s * (a1 + b1) / kt) + exp (2 * s * b1 / kt))) 0 = 2 * (a1 + 2 * b1) / 3 := by
  have hder : HasDerivAt (fun s ↦ log (2 * exp (s * (a1 + b1) / kt) + exp (2 * s * b1 / kt))) _ 0 :=
    (((((hasDerivAt_id' _).mul_const (a1 + b1)).div_const kt).exp.const_mul 2).fun_add ((((hasDerivAt_id' _).const_mul 2).mul_const b1).div_const kt).exp).log (by positivity)
  rw [hder.deriv]
  field_simp
  ring

end PointDefectsInABiaxiallyStressed
